import Mathlib

/-!
# Friction of a point charge in an electron gas beyond Thomas–Fermi screening

A point charge moves slowly through a uniform electron gas at zero temperature, which responds linearly with the Lindhard dielectric function ε. Hartree atomic units are used. Here q is the momentum transfer, w the frequency, k the Fermi wave number and z = q/(2k). The static dielectric function is ε(q,0) = 1 + f(z)/(πk·z²), with f the static Lindhard factor; Thomas–Fermi screening sets f = 1. To leading order in the speed, the stopping power is proportional to the friction integral of 2/(z·ε(q,0)²) over 0 < z < 1.

Both s and y stand for πk, and t is the value f(z). The number b is the coefficient of −z² in the approximation f = 1 − bz²; the first correction to Thomas–Fermi screening has b = 1/3. The theorems are algebraic steps of this calculation.
-/

open Real

namespace FrictionOfAPointChargeIn

/-- For positive q, w and k, the low-frequency Lindhard expression for Im ε, written as a prefactor times the difference of k² − (w/q − q/2)² and k² − (w/q + q/2)², equals 2w/q³. -/
theorem low_frequency_im_epsilon_simplifies (q w k : ℝ) (hq : 0 < q) (hw : 0 < w) (hk : 0 < k) :
    4 * π / q ^ 2 * (2 * π / (2 * π) ^ 3) * (π / q) * (k ^ 2 - (w / q - q / 2) ^ 2 - (k ^ 2 - (w / q + q / 2) ^ 2)) = 2 * w / q ^ 3 := by
  field_simp
  ring

/-- For positive k and z, the Thomas–Fermi screening term (4k/π)/q² at q = 2kz equals 1/(πk·z²). -/
theorem thomas_fermi_screening_term_in_reduced_variable (k z : ℝ) (hk : 0 < k) (hz : 0 < z) :
    4 * k / π / (2 * k * z) ^ 2 = 1 / (π * k * z ^ 2) := by
  field_simp
  ring

/-- For positive s, t and z, the friction integrand 2/(z·ε²) with the static dielectric function ε = 1 + t/(s·z²) equals 2z³/(z² + t/s)². -/
theorem friction_integrand_with_static_screening (s t z : ℝ) (hs : 0 < s) (ht : 0 < t) (hz : 0 < z) :
    2 / (z * (1 + t / (s * z ^ 2)) ^ 2) = 2 * z ^ 3 / (z ^ 2 + t / s) ^ 2 := by
  field_simp

/-- For f = 1 − bz², with z, b and y positive and y ≠ b, the bracket z² + f/y in the denominator of the friction integrand equals (1 − b/y) times the Thomas–Fermi bracket with y replaced by y − b, namely z² + 1/(y − b). -/
theorem quadratic_lindhard_factor_shifts_screening_bracket (z b y : ℝ) (hz : 0 < z) (hb : 0 < b) (hy : 0 < y) (hne : y - b ≠ 0) :
    z ^ 2 + (1 - b * z ^ 2) / y = (1 - b / y) * (z ^ 2 + 1 / (y - b)) := by
  field_simp
  ring

end FrictionOfAPointChargeIn
